# In the two-electron Hubbard dimer, single spin flips of the high-spin determinant span the Ms = 0 sector, and for t ≠ 0 the lowest singlet energy minus the triplet energy approaches −4t²/U at large U

Two-electron states are represented here by real 4 by 4 matrices of amplitudes $\psi(p,q)$ over the spin orbitals, with antisymmetry imposed as a condition and not built into the type. Spin flips, hopping and the total-spin operators $S_z$ and $S_\pm$ then all become matrix operations of one kind, $A\psi+\psi A^{T}$ for a one-electron operator $A$.

```lean
import Mathlib

open Matrix Polynomial Filter Topology

namespace HubbardDimerSpinFlip

noncomputable section

/-- Real matrices over the spin orbitals 0↑, 1↑, 0↓, 1↓, in this order: one-electron operators, or
two-electron amplitudes `ψ p q`. -/
abbrev Mat4 := Matrix (Fin 4) (Fin 4) ℝ

/-- The action of a one-electron operator `A` on two electrons, `A ⊗ 1 + 1 ⊗ A`. -/
def oneBody (A ψ : Mat4) : Mat4 := A * ψ + ψ * Aᵀ

/-- The spin projection `Sz` of one electron. -/
def spinZ : Mat4 := !![1/2, 0, 0, 0; 0, 1/2, 0, 0; 0, 0, -1/2, 0; 0, 0, 0, -1/2]

/-- The spin raising operator of one electron; its transpose lowers the spin. -/
def spinPlus : Mat4 := !![0, 0, 1, 0; 0, 0, 0, 1; 0, 0, 0, 0; 0, 0, 0, 0]

/-- Hopping of one electron between the two sites with amplitude `-t`. -/
def hopping (t : ℝ) : Mat4 := !![0, -t, 0, 0; -t, 0, 0, 0; 0, 0, 0, -t; 0, 0, -t, 0]

/-- The site of a spin orbital. -/
def site : Fin 4 → Fin 2 := ![0, 1, 0, 1]

/-- The Hubbard Hamiltonian on two electrons: hopping, and an energy `U` when both
electrons are on the same site. -/
def hamiltonian (t U : ℝ) (ψ : Mat4) : Mat4 :=
  oneBody (hopping t) ψ + Matrix.of fun p q => if site p = site q then U * ψ p q else 0

/-- The reference determinant with one spin-up electron on each site. -/
def reference : Mat4 := !![0, 1, 0, 0; -1, 0, 0, 0; 0, 0, 0, 0; 0, 0, 0, 0]

/-- The spin flip of the reference that moves the up electron of site `j` to the down
orbital of site `i`. -/
def spinFlip (i j : Fin 2) : Mat4 :=
  oneBody (Matrix.single ((![2, 3] : Fin 2 → Fin 4) i) ((![0, 1] : Fin 2 → Fin 4) j) 1) reference

/-- The four single spin flips: first the two on-site flips, then the two between sites. -/
def flips : Fin 4 → Mat4 := ![spinFlip 0 0, spinFlip 1 1, spinFlip 0 1, spinFlip 1 0]

/-- The spin-flip wavefunction with coefficients `c`. -/
def wave (c : Fin 4 → ℝ) : Mat4 := ∑ k, c k • flips k

/-- The matrix of the Hamiltonian in the spin-flip basis. -/
def flipMatrix (t U : ℝ) : Mat4 := !![0, 0, t, -t; 0, 0, -t, t; t, -t, U, 0; -t, t, 0, U]

/-- The `Ms = 0` triplet state: the total spin lowering operator applied to the reference. -/
def triplet : Mat4 := oneBody spinPlusᵀ reference

/-- The energy `(U - √(U² + 16 t²)) / 2`. -/
def groundEnergy (t U : ℝ) : ℝ := (U - √(U ^ 2 + 16 * t ^ 2)) / 2

/-- The two-electron amplitudes of a spin-flip wavefunction. -/
theorem wave_eq (c : Fin 4 → ℝ) : wave c =
    !![0, 0, c 2, c 1; 0, 0, -c 0, -c 3; -c 2, c 0, 0, 0; -c 1, c 3, 0, 0] := by
  ext p q
  fin_cases p <;> fin_cases q <;>
    simp [wave, flips, spinFlip, oneBody, reference, Matrix.mul_apply, Fin.sum_univ_four,
      Matrix.single_apply, -Matrix.cons_mul]

/-- The four spin flips are linearly independent, and they span exactly the antisymmetric
two-electron wavefunctions with `Ms = 0`. -/
theorem flips_basis : LinearIndependent ℝ flips ∧ ∀ ψ : Mat4,
    ψ ∈ Submodule.span ℝ (Set.range flips) ↔ ψᵀ = -ψ ∧ oneBody spinZ ψ = 0 := by
  constructor
  · rw [Fintype.linearIndependent_iff]
    intro g h i
    change wave g = 0 at h
    rw [wave_eq] at h
    fin_cases i
    · simpa using congrFun (congrFun h 2) 1
    · simpa using congrFun (congrFun h 0) 3
    · simpa using congrFun (congrFun h 0) 2
    · simpa using congrFun (congrFun h 3) 1
  · intro ψ
    rw [Submodule.mem_span_range_iff_exists_fun]
    constructor
    · rintro ⟨c, hc⟩
      obtain rfl : wave c = ψ := hc
      rw [wave_eq]
      constructor <;> ext p q <;> fin_cases p <;> fin_cases q <;>
        simp [oneBody, spinZ, Matrix.mul_apply, Fin.sum_univ_four, -Matrix.cons_mul] <;> ring
    · rintro ⟨ha, hz⟩
      have h : ∀ p q, ψ q p = -ψ p q := fun p q => congrFun (congrFun ha p) q
      -- Ms = 0 removes the amplitudes with parallel spins
      have h1 := congrFun (congrFun hz 0) 1
      have h2 := congrFun (congrFun hz 2) 3
      simp [oneBody, spinZ, Matrix.mul_apply, Fin.sum_univ_four, -Matrix.cons_mul] at h1 h2
      refine ⟨![-ψ 1 2, ψ 0 3, ψ 0 2, -ψ 1 3], ?_⟩
      change wave _ = ψ
      rw [wave_eq]
      ext p q
      fin_cases p <;> fin_cases q <;> simp <;>
        linarith [h 0 0, h 1 1, h 2 2, h 3 3, h 0 1, h 0 2, h 0 3, h 1 2, h 1 3, h 2 3]

/-- On spin-flip wavefunctions the Hamiltonian acts through `flipMatrix`. -/
theorem hamiltonian_wave (t U : ℝ) (c : Fin 4 → ℝ) :
    hamiltonian t U (wave c) = wave (flipMatrix t U *ᵥ c) := by
  simp only [wave_eq]
  ext p q
  fin_cases p <;> fin_cases q <;>
    simp [hamiltonian, oneBody, hopping, site, flipMatrix, Matrix.mul_apply, Matrix.mulVec,
      dotProduct, Fin.sum_univ_four, -Matrix.cons_mul] <;> ring

/-- The characteristic polynomial of the spin-flip matrix is `x (x - U) (x² - U x - 4 t²)`. -/
theorem flipMatrix_charpoly (t U : ℝ) : (flipMatrix t U).charpoly =
    X * (X - C U) * (X ^ 2 - C U * X - 4 * C t ^ 2) := by
  have h : (flipMatrix t U).charmatrix = !![X, 0, -C t, C t; 0, X, C t, -C t;
      -C t, C t, X - C U, 0; C t, -C t, 0, X - C U] := by
    ext1 p q
    fin_cases p <;> fin_cases q <;> simp [flipMatrix]
  rw [Matrix.charpoly, h]
  simp [Matrix.det_succ_row_zero, Fin.sum_univ_succ, Fin.succAbove]
  ring

/-- The triplet state is an eigenstate with energy `E` exactly when `E = 0`. -/
theorem triplet_energy (t U E : ℝ) : hamiltonian t U triplet = E • triplet ↔ E = 0 := by
  have hT : triplet = wave ![1, 1, 0, 0] := by
    rw [wave_eq]
    ext p q
    fin_cases p <;> fin_cases q <;> simp [triplet, oneBody, spinPlus, reference,
      Matrix.mul_apply, Fin.sum_univ_four, -Matrix.cons_mul]
  rw [hT, hamiltonian_wave]
  simp only [wave_eq]
  constructor
  · intro h
    have h' := congrFun (congrFun h 2) 1
    simp [flipMatrix, Matrix.mulVec, dotProduct, Fin.sum_univ_four] at h'
    linarith
  · rintro rfl
    ext p q
    fin_cases p <;> fin_cases q <;>
      simp [flipMatrix, Matrix.mulVec, dotProduct, Fin.sum_univ_four]

/-- The energy `groundEnergy` solves `E² = U E + 4 t²`. -/
theorem ground_sq (t U : ℝ) :
    groundEnergy t U ^ 2 = U * groundEnergy t U + 4 * t ^ 2 := by
  have hr := Real.sq_sqrt (by positivity : 0 ≤ U ^ 2 + 16 * t ^ 2)
  rw [groundEnergy]
  linear_combination (1 / 4) * hr

/-- The lowest root of the characteristic polynomial is `groundEnergy`. -/
theorem ground_isLeast (t U : ℝ) :
    IsLeast {x | (flipMatrix t U).charpoly.IsRoot x} (groundEnergy t U) := by
  have hroot : ∀ x, (flipMatrix t U).charpoly.IsRoot x ↔
      x * (x - U) * (x ^ 2 - U * x - 4 * t ^ 2) = 0 := fun x => by
    rw [flipMatrix_charpoly, Polynomial.IsRoot.def]
    simp only [eval_mul, eval_sub, eval_pow, eval_X, eval_C, eval_ofNat]
  constructor
  · refine (hroot _).2 ?_
    linear_combination groundEnergy t U * (groundEnergy t U - U) * ground_sq t U
  · intro x hx
    have hq : x * (x - U) ≤ 4 * t ^ 2 := by
      rcases mul_eq_zero.1 ((hroot x).1 hx) with h | h
      · rw [h]; positivity
      · nlinarith
    have hr := Real.sq_sqrt (by positivity : 0 ≤ U ^ 2 + 16 * t ^ 2)
    have hr0 := Real.sqrt_nonneg (U ^ 2 + 16 * t ^ 2)
    rw [groundEnergy]
    by_contra h
    have hk : 0 < U - 2 * x - √(U ^ 2 + 16 * t ^ 2) := by linarith [not_le.1 h]
    nlinarith [mul_pos hk hk, mul_nonneg hk.le hr0]

/-- For `t ≠ 0` an explicit nonzero spin-flip state, annihilated by the total spin raising
operator and hence a singlet, has the energy `groundEnergy`. -/
theorem ground_singlet (t U : ℝ) (ht : t ≠ 0) :
    let ψ := wave ![groundEnergy t U - U, U - groundEnergy t U, 2 * t, -(2 * t)]
    ψ ≠ 0 ∧ oneBody spinPlus ψ = 0 ∧ hamiltonian t U ψ = groundEnergy t U • ψ := by
  intro ψ
  have hE := ground_sq t U
  refine ⟨fun h => ht ?_, ?_, ?_⟩
  · simp only [ψ, wave_eq] at h
    simpa using congrFun (congrFun h 0) 2
  · simp only [ψ, wave_eq]
    ext p q
    fin_cases p <;> fin_cases q <;>
      simp [oneBody, spinPlus, Matrix.mul_apply, Fin.sum_univ_four, -Matrix.cons_mul]
  · simp only [ψ]
    rw [hamiltonian_wave]
    simp only [wave_eq]
    ext p q
    fin_cases p <;> fin_cases q <;>
      simp [flipMatrix, Matrix.mulVec, dotProduct, Fin.sum_univ_four] <;> linarith

/-- Let `ES` be the lowest eigenvalue in the spin-flip space and `ET` the triplet energy.
For `t ≠ 0`, the gap `ES - ET` times `-U / (4 t²)` tends to 1 as `U` tends to infinity. -/
theorem gap_tendsto (t : ℝ) (ht : t ≠ 0) (ES ET : ℝ → ℝ)
    (hS : ∀ U, IsLeast {x | (flipMatrix t U).charpoly.IsRoot x} (ES U))
    (hT : ∀ U, hamiltonian t U triplet = ET U • triplet) :
    Tendsto (fun U => (ES U - ET U) * (-U / (4 * t ^ 2))) atTop (𝓝 1) := by
  have hD : 4 * t ^ 2 ≠ 0 := by positivity
  have hE : ∀ U, ES U ^ 2 = U * ES U + 4 * t ^ 2 := fun U => by
    rw [(hS U).unique (ground_isLeast t U)]
    exact ground_sq t U
  -- for U > 0 the lowest energy is squeezed between -4t²/U and 0
  have hlow : Tendsto (fun U : ℝ => -(4 * t ^ 2) / U) atTop (𝓝 0) :=
    tendsto_const_nhds.div_atTop tendsto_id
  have h0 : Tendsto ES atTop (𝓝 0) := by
    refine tendsto_of_tendsto_of_tendsto_of_le_of_le' hlow tendsto_const_nhds ?_ ?_
    · filter_upwards [eventually_gt_atTop (0 : ℝ)] with U hU
      rw [div_le_iff₀ hU]
      nlinarith [hE U, sq_nonneg (ES U)]
    · exact Eventually.of_forall fun U => (hS U).2 (by simp [flipMatrix_charpoly])
  have h1 := ((h0.pow 2).div_const (4 * t ^ 2)).const_sub 1
  have e : (1 : ℝ) - 0 ^ 2 / (4 * t ^ 2) = 1 := by simp
  rw [e] at h1
  refine h1.congr fun U => ?_
  rw [(triplet_energy t U (ET U)).1 (hT U), sub_zero]
  calc 1 - ES U ^ 2 / (4 * t ^ 2) = (4 * t ^ 2 - ES U ^ 2) / (4 * t ^ 2) := by
        rw [sub_div, div_self hD]
    _ = -(U * ES U) / (4 * t ^ 2) := by
        rw [hE U]
        ring
    _ = ES U * (-U / (4 * t ^ 2)) := by ring

end

end HubbardDimerSpinFlip
```

```lean
#print axioms HubbardDimerSpinFlip.flips_basis
#print axioms HubbardDimerSpinFlip.ground_singlet
#print axioms HubbardDimerSpinFlip.gap_tendsto
```

```
'HubbardDimerSpinFlip.flips_basis' depends on axioms: [propext, Classical.choice, Quot.sound]
'HubbardDimerSpinFlip.ground_singlet' depends on axioms: [propext, Classical.choice, Quot.sound]
'HubbardDimerSpinFlip.gap_tendsto' depends on axioms: [propext, Classical.choice, Quot.sound]
```

## Four determinants from one reference

With the sites numbered 0 and 1, the orbitals $0,1,2,3$ are $0{\uparrow},1{\uparrow},0{\downarrow},1{\downarrow}$. The reference is $|0{\uparrow}1{\uparrow}\rangle$, and `spinFlip i j` moves the up electron of site $j$ to the down orbital of site $i$. The entries of `flips` are

$$D_0=|0{\downarrow}1{\uparrow}\rangle,\quad D_1=|0{\uparrow}1{\downarrow}\rangle,\quad D_2=|0{\uparrow}0{\downarrow}\rangle,\quad D_3=|1{\downarrow}1{\uparrow}\rangle.$$

Each of these matrices has exactly two nonzero entries, $1$ and $-1$, so it is $\sqrt2$ times a normalised determinant.

The condition `oneBody spinZ ψ = 0` says that $M_s=0$ and removes every amplitude with parallel spins. Antisymmetry then leaves four free numbers, $\psi(0,2)$, $\psi(0,3)$, $\psi(1,2)$ and $\psi(1,3)$. In $\sum_k c_kD_k$ these are $c_2,\,c_1,\,-c_0,\,-c_3$, which is the content of `wave_eq`. The coefficients can therefore be read off uniquely, and `flips_basis` uses this for both independence and span.

## The Hamiltonian and its spectrum

Hopping has amplitude $-t$, and $U$ multiplies amplitudes with both electrons on one site. For example, hopping takes $D_2$ to $-t(|1{\uparrow}0{\downarrow}\rangle+|0{\uparrow}1{\downarrow}\rangle)=tD_0-tD_1$. The other columns of `flipMatrix` follow likewise; `hamiltonian_wave` checks them entry by entry. On coefficients, $H$ acts as

$$\begin{aligned}c_0+c_1&\mapsto 0, & c_0-c_1&\mapsto 2t(c_2-c_3),\\ c_2+c_3&\mapsto U(c_2+c_3), & c_2-c_3&\mapsto 2t(c_0-c_1)+U(c_2-c_3).\end{aligned}$$

These combinations split the matrix into blocks $0$, $U$ and a 2 by 2 block, so the characteristic polynomial is $x(x-U)(x^2-Ux-4t^2)$. Lean obtains it by expanding the determinant directly.

Let $E=(U-\sqrt{U^2+16t^2})/2$, called `groundEnergy`. It satisfies $E^2=UE+4t^2$, so it is a root. Every root $x$ has $x(x-U)$ equal to $0$ or $4t^2$, hence

$$(U-2x)^2=U^2+4x(x-U)\le U^2+16t^2,$$

which gives $x\ge E$. This is the argument of `ground_isLeast`, valid for all real $t$ and $U$.

## Which level is the singlet

The total raising operator sends $\sum_k c_kD_k$ to $(c_0+c_1)$ times the reference. An $M_s=0$ state that it annihilates has $S^2=S_-S_++S_z^2+S_z=0$ and is a singlet. For $t\neq0$, `ground_singlet` exhibits one with energy $E$; over normalised determinants its coefficients are

$$\frac{(E-U,\;U-E,\;2t,\;-2t)}{\sqrt{2(E-U)^2+8t^2}}.$$

The triplet is the lowered reference $D_0+D_1$; once normalised, it is $1/\sqrt2$ times the sum of the two normalised determinants. Here $c_2=c_3=0$ and $c_0=c_1$, so $H$ annihilates it, and `triplet_energy` says that its energy can only be $0$.

## The gap at strong repulsion

In `gap_tendsto`, `ES U` is assumed to be the least root of the characteristic polynomial and `ET U` the energy of the triplet eigenstate. The energies are thus specified through the Hamiltonian, and the earlier theorems identify them as $E$ and $0$.

Since $0$ is a root, $E\le0$. For $U>0$, $UE=E^2-4t^2\ge-4t^2$, so $-4t^2/U\le E\le0$, and squeezing gives $E\to0$ as $U\to\infty$. Rearranging the quadratic equation,

$$(E_S-E_T)\left(-\frac{U}{4t^2}\right)=-\frac{UE}{4t^2}=1-\frac{E^2}{4t^2}\longrightarrow1.$$

The final `calc` block is this identity read from right to left. At $t=0$ the scaling factor has a zero denominator, hence the hypothesis `t ≠ 0`.

The limit is taken at fixed $t$ and gives the antiferromagnetic exchange scale $4t^2/U$ for two electrons on two sites with one orbital each. In this minimal model, diagonalising the Hamiltonian among the single spin flips of the high-spin determinant is already exact diagonalisation of the $M_s=0$ sector, including the lowest singlet, which for $t\neq0$ mixes all four determinants.
